import Mathlib

/-!
# Electron drift at the adatom-covered face of a metal film

A free-electron metal film carries a current parallel to its faces. Scattering inside the film has one constant relaxation time. One face is bare and reflects specularly; adatoms make a fraction q of the other face reflect diffusely, and the rest of it stays specular. The drift part of the electron distribution, from the linearised transport equation, is measured in units of its value in an unbounded metal at the same field.

Here u is the size of the direction cosine along the film normal, and k is twice the film thickness divided by the mean free path. At the covered face the drift part is 1 - A for departing electrons and 1 - A * exp(-k/u) for arriving ones, so A is the shortfall from 1 on departure. The symbol a stands for the closed form of the arriving drift part in terms of q, k and u.
-/

open Real

namespace ElectronDriftAtTheAdatomCovered

/-- With A = q / (1 - (1 - q) exp(-k/u)), the drift part of the electrons leaving the covered face is 1 - q times that of the electrons arriving there. -/
theorem shortfall_satisfies_covered_face_condition (u k q A : ℝ) (hu : 0 < u) (hk : 0 < k) (hq : 0 < q)
    (hne : 1 - (1 - q) * exp ((-k) / u) ≠ 0) (eA : A = q / (1 - (1 - q) * exp ((-k) / u))) :
    1 - A = (1 - q) * (1 - A * exp ((-k) / u)) := by
  subst eA
  grind

/-- With the same A, the drift part of the electrons arriving at the covered face equals a = (1 - exp(-k/u)) / (1 - (1 - q) exp(-k/u)). -/
theorem arriving_drift_at_covered_face (u k q A a : ℝ) (hu : 0 < u) (hk : 0 < k) (hq : 0 < q)
    (hne : 1 - (1 - q) * exp ((-k) / u) ≠ 0) (eA : A = q / (1 - (1 - q) * exp ((-k) / u)))
    (ea : a = (1 - exp ((-k) / u)) / (1 - (1 - q) * exp ((-k) / u))) :
    1 - A * exp ((-k) / u) = a := by
  subst ea eA
  grind

end ElectronDriftAtTheAdatomCovered
